import Mathlib

/-!
# Spin-up mean-field potential in four decouplings of the Hubbard interaction

The on-site Hubbard interaction U n↑n↓ can be written in a charge form, a vector form and an axial form. With mean site occupation ν = ν↑ + ν↓ and moment m = (ν↑ − ν↓)/2 along z, their Hartree decouplings give the site energies U(ν² − ν)/2, Uν/2 − 2Um²/3 and Uν/2 − 2Um², respectively. Hartree–Fock gives U(ν²/4 − m²) for any form. These energies are taken as premises. A spin-up electron feels the potential given by the derivative of the site energy with respect to ν↑ at fixed ν↓.

In the theorems, v is U and pu is ν↑, the variable of differentiation, while ν↓ is held at 1/2 − y. Each derivative is evaluated at pu = 1/2 + y, where the site is half filled (ν = 1) and y equals the moment m.
-/

open Real

namespace SpinUpMeanFieldPotentialIn

/-- At half filling, the derivative of the charge-form Hartree site energy U(ν² − ν)/2 with respect to ν↑ at fixed ν↓ is U/2, independent of the moment. -/
theorem hartree_charge_form_spin_up_potential (y v : ℝ) :
    deriv (fun pu ↦ v * ((pu + (1 / 2 - y)) ^ 2 - (pu + (1 / 2 - y))) / 2) (1 / 2 + y) = v / 2 := by
  have hder : HasDerivAt (fun pu ↦ v * ((pu + (1 / 2 - y)) ^ 2 - (pu + (1 / 2 - y))) / 2) _ (1 / 2 + y) :=
    (((((hasDerivAt_id' _).add_const (1 / 2 - y)).fun_pow 2).fun_sub ((hasDerivAt_id' _).add_const (1 / 2 - y))).const_mul v).div_const 2
  rw [hder.deriv]
  ring

/-- At half filling, the derivative of the vector-form Hartree site energy Uν/2 − 2Um²/3 with respect to ν↑ at fixed ν↓ is U/2 − 2Um/3. -/
theorem hartree_vector_form_spin_up_potential (y v : ℝ) :
    deriv (fun pu ↦ v * (pu + (1 / 2 - y)) / 2 - 2 * v * ((pu - (1 / 2 - y)) / 2) ^ 2 / 3) (1 / 2 + y) = v / 2 - 2 * v * y / 3 := by
  have hder : HasDerivAt (fun pu ↦ v * (pu + (1 / 2 - y)) / 2 - 2 * v * ((pu - (1 / 2 - y)) / 2) ^ 2 / 3) _ (1 / 2 + y) :=
    ((((hasDerivAt_id' _).add_const (1 / 2 - y)).const_mul v).div_const 2).fun_sub ((((((hasDerivAt_id' _).sub_const (1 / 2 - y)).div_const 2).fun_pow 2).const_mul (2 * v)).div_const 3)
  rw [hder.deriv]
  ring

/-- At half filling, the derivative of the axial-form Hartree site energy Uν/2 − 2Um² with respect to ν↑ at fixed ν↓ is U/2 − 2Um. -/
theorem hartree_axial_form_spin_up_potential (y v : ℝ) :
    deriv (fun pu ↦ v * (pu + (1 / 2 - y)) / 2 - 2 * v * ((pu - (1 / 2 - y)) / 2) ^ 2) (1 / 2 + y) = v / 2 - 2 * v * y := by
  have hder : HasDerivAt (fun pu ↦ v * (pu + (1 / 2 - y)) / 2 - 2 * v * ((pu - (1 / 2 - y)) / 2) ^ 2) _ (1 / 2 + y) :=
    ((((hasDerivAt_id' _).add_const (1 / 2 - y)).const_mul v).div_const 2).fun_sub (((((hasDerivAt_id' _).sub_const (1 / 2 - y)).div_const 2).fun_pow 2).const_mul (2 * v))
  rw [hder.deriv]
  ring

/-- At half filling, the derivative of the Hartree–Fock site energy U(ν²/4 − m²) with respect to ν↑ at fixed ν↓ is U/2 − Um. -/
theorem hartree_fock_spin_up_potential (y v : ℝ) :
    deriv (fun pu ↦ v * ((pu + (1 / 2 - y)) ^ 2 / 4 - ((pu - (1 / 2 - y)) / 2) ^ 2)) (1 / 2 + y) = v / 2 - v * y := by
  have hder : HasDerivAt (fun pu ↦ v * ((pu + (1 / 2 - y)) ^ 2 / 4 - ((pu - (1 / 2 - y)) / 2) ^ 2)) _ (1 / 2 + y) :=
    (((((hasDerivAt_id' _).add_const (1 / 2 - y)).fun_pow 2).div_const 4).fun_sub ((((hasDerivAt_id' _).sub_const (1 / 2 - y)).div_const 2).fun_pow 2)).const_mul v
  rw [hder.deriv]
  ring

end SpinUpMeanFieldPotentialIn
